import Mathlib

/-!
# Film composition in hafnium–zirconium oxide deposition

A mixed oxide film grows from a gas with precursors of hafnium (metal 1) and zirconium (metal 2). Each growing site is terminated by one of the metals, and the metal incorporated there becomes the new terminal metal. Metal j is incorporated at sites of type i at a rate equal to the rate constant aij (a11, a12, a21, a22) times the fraction of such sites times the gas fraction of metal j.

g1 and g2 are the gas fractions of the two metal precursors. rho is the ratio of sites terminated by metal 2 to sites terminated by metal 1; in steady growth the two cross rates balance, which gives rho = a12·g2/(a21·g1).

In the second theorem, f is the gas fraction of metal 1 and 1 − f that of metal 2. p stands for a11/a12, and a22/a21 is set to 1/p.
-/

open Real

namespace FilmCompositionInHafniumZirconiumOxide

/-- With the site ratio rho of steady growth, the ratio of the total incorporation rates of metal 1 and metal 2 equals (g1/g2)·(r₁·g1 + g2)/(r₂·g2 + g1), where r₁ = a11/a12 and r₂ = a22/a21. -/
theorem film_ratio_from_gas_fractions_at_steady_growth (a11 a12 a21 a22 g1 g2 rho : ℝ) (ha11 : 0 < a11) (ha12 : 0 < a12) (ha21 : 0 < a21)
    (ha22 : 0 < a22) (hg1 : 0 < g1) (hg2 : 0 < g2) (erho : rho = a12 * g2 / (a21 * g1)) :
    g1 * (a11 + a21 * rho) / (g2 * (a12 + a22 * rho)) = g1 / g2 * (a11 / a12 * g1 + g2) / (a22 / a21 * g2 + g1) := by
  subst erho
  field_simp
  ring

/-- If a11/a12 = p and a22/a21 = 1/p, the film composition given by the model has a ratio of metal 1 to metal 2 that is p times the ratio in the gas. -/
theorem film_ratio_eq_p_mul_gas_ratio_of_reciprocal_parameters (p f : ℝ) (hp : 0 < p) (hf : 0 < f)
    (hne : 1 - (p * f ^ 2 + f * (1 - f)) / (p * f ^ 2 + f * (1 - f) + (1 / p * (1 - f) ^ 2 + f * (1 - f))) ≠ 0)
    (hne1 : p * f ^ 2 + f * (1 - f) + (1 / p * (1 - f) ^ 2 + f * (1 - f)) ≠ 0)
    (hne2 : 1 - f ≠ 0) :
    (p * f ^ 2 + f * (1 - f)) / (p * f ^ 2 + f * (1 - f) + (1 / p * (1 - f) ^ 2 + f * (1 - f))) / (1 - (p * f ^ 2 + f * (1 - f)) / (p * f ^ 2 + f * (1 - f) + (1 / p * (1 - f) ^ 2 + f * (1 - f)))) = p * f / (1 - f) := by
  grind

end FilmCompositionInHafniumZirconiumOxide
